import Mathlib

/-!
# Surfactant balance in a closed gap between two adsorbing walls

A surfactant solution fills the gap between two parallel, initially bare silicon walls. The gap is then closed: no surfactant enters or leaves, and no liquid evaporates. Surfactant adsorbs reversibly on both walls until equilibrium, following a Langmuir isotherm, so each wall holds the amount m·k·x/(1 + k·x) per unit area. Only surfactant in the liquid and on these two walls is counted.

Here x is the free surfactant concentration in the liquid, k the Langmuir adsorption constant of the walls, m the capacity of one wall (amount per unit area at full coverage), w the gap width, and s the concentration of the solution at filling. The total surfactant per gap volume is x + 2·m·k·x/(w·(1 + k·x)), and the balance sets it equal to s.
-/

open Real

namespace SurfactantBalanceInAClosedGap

/-- The total surfactant per gap volume minus the fill concentration, multiplied by 1 + k·x, equals a quadratic polynomial in the free concentration x. -/
theorem surfactant_balance_cleared_to_quadratic (x k m w s : ℝ) (hx : 0 < x) (hk : 0 < k) (hm : 0 < m) (hw : 0 < w) (hs : 0 < s) :
    (x + 2 * m * k * x / (w * (1 + k * x)) - s) * (1 + k * x) = k * x ^ 2 + (1 + 2 * m * k / w - k * s) * x - s := by
  field_simp
  ring

/-- The derivative of the total surfactant per gap volume with respect to the free concentration x is 1 + 2·m·k/(w·(1 + k·x)²). -/
theorem deriv_total_surfactant_wrt_free_concentration (x k m w : ℝ) (hx : 0 < x) (hk : 0 < k) (hm : 0 < m) (hw : 0 < w) :
    deriv (fun x ↦ x + 2 * m * k * x / (w * (1 + k * x))) x = 1 + 2 * m * k / (w * (1 + k * x) ^ 2) := by
  have hder : HasDerivAt (fun x ↦ x + 2 * m * k * x / (w * (1 + k * x))) _ x :=
    (hasDerivAt_id' _).fun_add (((hasDerivAt_id' _).const_mul (2 * m * k)).fun_div ((((hasDerivAt_id' _).const_mul k).const_add 1).const_mul w) (by positivity))
  rw [hder.deriv]
  field_simp
  ring

end SurfactantBalanceInAClosedGap
